import Mathlib

/-!
# Threshold shift of a recessed AlGaN/GaN gate per etch cycle

An undoped AlGaN barrier on GaN is thinned under the gate by atomic layer etching, which adds no charge and changes only the thickness. The electrons form an interface sheet of areal density nₛ, and the field in the GaN is zero. Gauss's law, with the conduction band edge in the GaN at the Fermi level, gives the charge balance e·nₛ = s − ee·(w − v)/d, taken here as a premise; threshold means nₛ = 0.

Here d is the barrier thickness, s the net polarisation charge per area at the interface, ee the barrier's absolute permittivity, v the gate voltage, and w = φ_B − ΔE_c/e the gate barrier voltage minus the conduction band offset divided by the elementary charge e. hh is the etch depth per cycle and Vsym the threshold voltage before the cycle. d, s, ee, w and hh are positive.
-/

open Real

namespace ThresholdShiftOfARecessedAlgan

/-- The charge balance expression s − ee·(w − v)/d for e·nₛ equals the barrier capacitance per area, ee/d, times the gate voltage minus the threshold voltage w − s·d/ee. -/
theorem sheet_charge_eq_capacitance_mul_overdrive (d s ee w v : ℝ) (hd : 0 < d) (hs : 0 < s) (hee : 0 < ee) (hw : 0 < w) :
    s - ee * (w - v) / d = ee / d * (v - (w - s * d / ee)) := by
  field_simp
  ring

/-- The derivative of the threshold voltage w − s·d/ee with respect to the barrier thickness d is −s/ee. -/
theorem threshold_slope_with_thickness (d s ee w : ℝ) (hd : 0 < d) (hs : 0 < s) (hee : 0 < ee) (hw : 0 < w) :
    deriv (fun d ↦ w - s * d / ee) d = (-s) / ee := by
  have hder : HasDerivAt (fun d ↦ w - s * d / ee) _ d :=
    (((hasDerivAt_id' _).const_mul s).div_const ee).const_sub w
  rw [hder.deriv]
  ring

/-- Thinning the barrier from d to d − hh in one etch cycle raises the threshold voltage by s·hh/ee. -/
theorem threshold_shift_per_etch_cycle (d s ee w hh Vsym : ℝ) (hd : 0 < d) (hs : 0 < s) (hee : 0 < ee) (hw : 0 < w)
    (hhh : 0 < hh) (eVsym : Vsym = w - s * d / ee) :
    w - s * (d - hh) / ee - Vsym = s * hh / ee := by
  subst eVsym
  ring

/-- At zero gate voltage, the derivative of e·nₛ = s − ee·w/d with respect to the barrier thickness d is ee·w/d². -/
theorem zero_bias_sheet_charge_slope_with_thickness (d s ee w : ℝ) (hd : 0 < d) (hs : 0 < s) (hee : 0 < ee) (hw : 0 < w) :
    deriv (fun d ↦ s - ee * w / d) d = ee * w / d ^ 2 := by
  have hder : HasDerivAt (fun d ↦ s - ee * w / d) _ d :=
    ((hasDerivAt_const _ (ee * w)).fun_div (hasDerivAt_id' _) (by positivity)).const_sub s
  rw [hder.deriv]
  ring

end ThresholdShiftOfARecessedAlgan
